import Mathlib

/-!
# Gravity sag of a simply supported wafer in a two-function model

A homogeneous, isotropic, linearly elastic wafer, simply supported at its edge, sags under its own weight. Kirchhoff plate theory is assumed, with sag ≪ thickness ≪ radius.

A is the radius, H the thickness, Y Young's modulus, n Poisson's ratio (taken positive), rh the density and gg the gravitational acceleration. The load per area is qs = rh·gg·H and the flexural rigidity is Ds = Y·H³/(12(1−n²)).

At distance r from the centre, with s = r/A, the downward deflection is ws = c1s·p1 + c2s·p2, where p1 = 1−s² (a bowl) and p2 = (1−s²)². The energy-minimising amplitudes c1s = qs·A⁴/(16(1+n)·Ds) and c2s = qs·A⁴/(64·Ds) are taken as given; their sum is the centre sag.

x1 and x2 are the radial and hoop curvatures d²η/dr² and (dη/dr)/r of an axisymmetric change η(r) of the deflection.
-/

open Real

namespace GravitySagOfASimplySupported

/-- With the given amplitudes, the deflection c1s·p1 + c2s·p2 at s > 0 equals qs·A⁴/(64·Ds) · (1 − s²) · ((5 + n)/(1 + n) − s²). -/
theorem deflection_profile_factored (s A Ds qs n c1s c2s p1 p2 ws : ℝ) (hs : 0 < s) (hA : 0 < A) (hDs : 0 < Ds)
    (hqs : 0 < qs) (hn : 0 < n) (ec1s : c1s = qs * A ^ 4 / (16 * (1 + n) * Ds))
    (ec2s : c2s = qs * A ^ 4 / (64 * Ds)) (ep1 : p1 = 1 - s ^ 2) (ep2 : p2 = (1 - s ^ 2) ^ 2)
    (ews : ws = c1s * p1 + c2s * p2) :
    ws = qs * A ^ 4 / (64 * Ds) * (1 - s ^ 2) * ((5 + n) / (1 + n) - s ^ 2) := by
  subst ews ep2 ep1 ec2s ec1s
  field_simp
  ring

/-- With the load and the flexural rigidity written in terms of thickness, material constants and gravity, the two-function deflection at the centre, s = 0, equals 3(1 − n)(5 + n)·rh·gg·A⁴/(16·Y·H²). -/
theorem centre_sag_from_material_constants (A H Y rh gg n : ℝ) (hA : 0 < A) (hH : 0 < H) (hY : 0 < Y) (hrh : 0 < rh) (hgg : 0 < gg)
    (hn : 0 < n) (hne : 16 * (1 + n) * (Y * H ^ 3 / (12 * (1 - n ^ 2))) ≠ 0)
    (hne1 : 12 * (1 - n ^ 2) ≠ 0) (hne2 : 64 * (Y * H ^ 3 / (12 * (1 - n ^ 2))) ≠ 0) :
    rh * gg * H * A ^ 4 / (16 * (1 + n) * (Y * H ^ 3 / (12 * (1 - n ^ 2)))) * (1 - 0 ^ 2) + rh * gg * H * A ^ 4 / (64 * (Y * H ^ 3 / (12 * (1 - n ^ 2)))) * (1 - 0 ^ 2) ^ 2 = 3 * (1 - n) * (5 + n) * rh * gg * A ^ 4 / (16 * Y * H ^ 2) := by
  field_simp
  ring

/-- For positive curvatures x1 and x2, the quadratic form x1² + x2² + 2n·x1·x2 of the bending energy equals the square of their sum weighted by (1 + n)/2 plus the square of their difference weighted by (1 − n)/2. -/
theorem bending_energy_form_as_weighted_squares (x1 x2 n : ℝ) (hx1 : 0 < x1) (hx2 : 0 < x2) (hn : 0 < n) :
    (1 + n) / 2 * (x1 + x2) ^ 2 + (1 - n) / 2 * (x1 - x2) ^ 2 = x1 ^ 2 + x2 ^ 2 + 2 * n * x1 * x2 := by
  ring

/-- The amplitude c1s of the bowl 1 − s² makes up the fraction 4/(5 + n) of the centre sag c1s + c2s. -/
theorem bowl_share_of_centre_sag (A Ds qs n c1s c2s : ℝ) (hA : 0 < A) (hDs : 0 < Ds) (hqs : 0 < qs) (hn : 0 < n)
    (ec1s : c1s = qs * A ^ 4 / (16 * (1 + n) * Ds)) (ec2s : c2s = qs * A ^ 4 / (64 * Ds)) :
    c1s / (c1s + c2s) = 4 / (5 + n) := by
  subst ec2s ec1s
  field_simp
  ring

/-- The amplitude c2s of the second function (1 − s²)² makes up the fraction (1 + n)/(5 + n) of the centre sag c1s + c2s. -/
theorem second_function_share_of_centre_sag (A Ds qs n c1s c2s : ℝ) (hA : 0 < A) (hDs : 0 < Ds) (hqs : 0 < qs) (hn : 0 < n)
    (ec1s : c1s = qs * A ^ 4 / (16 * (1 + n) * Ds)) (ec2s : c2s = qs * A ^ 4 / (64 * Ds)) :
    c2s / (c1s + c2s) = (1 + n) / (5 + n) := by
  subst ec2s ec1s
  field_simp
  ring

end GravitySagOfASimplySupported
